import Mathlib

/-!
# Charge and transconductance in a long-channel MOSFET

An n-channel MOSFET is treated in the gradual-channel approximation, with constant mobility μ and slope factor ns. Cx is the oxide capacitance per area and phi the thermal voltage k_B·T/e. The inversion charge per area is Qᵢ = −2·ns·Cx·phi·q, which defines the normalised charge q.

At fixed gate voltage, the electron quasi-Fermi potential along the channel is −phi·(2q + ln q) and the surface potential is −2·phi·q, each up to a constant.

In the second theorem, q is the value at the source, and the charge at the drain is neglected (saturation). The drain current is then I_D = Isy·(q² + q), with the specific current Isy = 2·ns·μ·Cx·phi²·W/L for channel width W and length L. The reciprocal of phi·g_m/I_D, where g_m is the gate transconductance, is y = ns·(1 + q).
-/

open Real

namespace ChargeAndTransconductanceInALong

/-- For the given potentials and charge, −Qᵢ times the q-derivative of the quasi-Fermi potential equals a drift term plus a diffusion term. These are −Qᵢ times the q-derivative of the surface potential, and phi times the q-derivative of Qᵢ. -/
theorem quasi_fermi_term_eq_drift_add_diffusion (q phi ns Cx : ℝ) (hq : 0 < q) (hphi : 0 < phi) (hns : 0 < ns) (hCx : 0 < Cx) :
    2 * ns * Cx * phi * q * deriv (fun q ↦ (-phi) * (2 * q + log q)) q = 2 * ns * Cx * phi * q * deriv (fun q ↦ (-2) * phi * q) q + phi * deriv (fun q ↦ (-2) * ns * Cx * phi * q) q := by
  have hder1 : HasDerivAt (fun q ↦ (-phi) * (2 * q + log q)) _ q :=
    (((hasDerivAt_id' _).const_mul 2).fun_add ((hasDerivAt_id' _).log (by positivity))).const_mul (-phi)
  have hder2 : HasDerivAt (fun q ↦ (-2) * phi * q) _ q :=
    (hasDerivAt_id' _).const_mul ((-2) * phi)
  have hder3 : HasDerivAt (fun q ↦ (-2) * ns * Cx * phi * q) _ q :=
    (hasDerivAt_id' _).const_mul ((-2) * ns * Cx * phi)
  rw [hder1.deriv, hder2.deriv, hder3.deriv]
  field_simp
  ring

/-- With the saturation expressions for I_D and y, the quotient I_D/y equals (Isy/ns²)·(y − ns). It is thus linear in y, with slope Isy/ns² and a zero at y = ns. -/
theorem saturation_current_div_y_linear_in_y (q ns Isy : ℝ) (hq : 0 < q) (hns : 0 < ns) (hIsy : 0 < Isy) :
    Isy * (q ^ 2 + q) / (ns * (1 + q)) = Isy / ns ^ 2 * (ns * (1 + q) - ns) := by
  field_simp
  ring

end ChargeAndTransconductanceInALong
